import Mathlib

/-!
# Low-density fluid: first activity corrections to the densities, and B₃ of hard spheres

Identical classical particles in a periodic box of volume V interact through a repulsive pair potential u(r) of finite range. They are treated in the grand canonical ensemble with activity z. Let e = exp(−u/kT) be the pair Boltzmann factor and f = e − 1 the Mayer function. Then b = ∫f over all space, and Y = ∫f₁₃f₂₃ over the position of particle 3, at fixed separation of particles 1 and 2.

The number density ρ and the pair density ρ⁽²⁾ are each a series in z divided by the partition function Ξ = 1 + zV + …. Truncating numerator and denominator at first order gives the ratios taken here for ρ/z and ρ⁽²⁾/(z²e).

For hard spheres of diameter sg, the second virial coefficient B₂ = 2π·sg³/3 and the relation B₃ = (5/8)B₂² for the third are taken as given.
-/

open Real

namespace LowDensityFluidFirstActivityCorrections

/-- For V > 0, the truncated ratio (1 + z(V + b))/(1 + zV) for ρ/z has derivative b with respect to z at z = 0, independent of the volume. -/
theorem density_first_activity_coefficient (V b : ℝ) (hV : 0 < V) (hne : 1 + 0 * V ≠ 0) :
    deriv (fun z ↦ (1 + z * (V + b)) / (1 + z * V)) 0 = b := by
  have hder : HasDerivAt (fun z ↦ (1 + z * (V + b)) / (1 + z * V)) _ 0 :=
    (((hasDerivAt_id' _).mul_const (V + b)).const_add 1).fun_div (((hasDerivAt_id' _).mul_const V).const_add 1) (by positivity)
  rw [hder.deriv]
  ring

/-- For V > 0 and Y > 0, the truncated ratio (1 + z(V + 2b + Y))/(1 + zV) for ρ⁽²⁾/(z²e) has derivative 2b + Y with respect to z at z = 0, independent of the volume. -/
theorem pair_density_first_activity_coefficient (V Y b : ℝ) (hV : 0 < V) (hY : 0 < Y) (hne : 1 + 0 * V ≠ 0) :
    deriv (fun z ↦ (1 + z * (V + 2 * b + Y)) / (1 + z * V)) 0 = 2 * b + Y := by
  have hder : HasDerivAt (fun z ↦ (1 + z * (V + 2 * b + Y)) / (1 + z * V)) _ 0 :=
    (((hasDerivAt_id' _).mul_const (V + 2 * b + Y)).const_add 1).fun_div (((hasDerivAt_id' _).mul_const V).const_add 1) (by positivity)
  rw [hder.deriv]
  ring

/-- With B₂ = 2π·sg³/3, the two expressions 5π²·sg⁶/18 and (5/8)B₂² for the third virial coefficient of hard spheres are equal. -/
theorem five_eighths_of_hard_sphere_b2_squared (sg : ℝ) (hsg : 0 < sg) :
    5 * π ^ 2 * sg ^ 6 / 18 = 5 / 8 * (2 * π * sg ^ 3 / 3) ^ 2 := by
  ring

end LowDensityFluidFirstActivityCorrections
